import Mathlib

/-!
# Self-heating and humidity-driven damage at fixed vapour pressure

A die heated in humid air at fixed vapour pressure p degrades at the rate r ∝ Hⁿ exp(−Eₐ/kT), with relative humidity H = p/pₛ(T) and saturation pressure pₛ. F is the heated rate over the unheated rate.

Tq is the absolute die temperature T, T0q the ambient temperature, kq Boltzmann's constant, Eaq the activation energy Eₐ, nq the exponent n. Power Pq heats the die by thq·Pq (thq: thermal resistance). Lq is water's latent heat per molecule: either constant, with pₛ = pinf·exp(−Lq/(kq·Tq)), or the value at T0q of Lq − gq·(Tq − T0q). yq is kq·T0q·ln F/(Eaq − nq·Lq).

The first theorem models the chemical potentials of vapour at pressure pq and liquid as deq − cgq·Tq·ln Tq + kq·Tq·ln pq and −clq·Tq·ln Tq, with energy offset deq and heat capacities per molecule cgq, clq.
-/

open Real

namespace SelfHeatingAndHumidityDrivenDamage

/-- For the model chemical potentials μ, with ln pₛ = −(deq − (cgq − clq)·Tq·ln Tq)/(kq·Tq), the quantity kT² d ln pₛ/dT equals the enthalpy of the vapour minus that of the liquid, each written as μ − T ∂μ/∂T. -/
theorem clausius_clapeyron_for_model_chemical_potentials (Tq kq pq deq cgq clq : ℝ) (hTq : 0 < Tq) (hkq : 0 < kq) (hpq : 0 < pq) (hdeq : 0 < deq)
    (hcgq : 0 < cgq) (hclq : 0 < clq) :
    kq * Tq ^ 2 * deriv (fun Tq ↦ (-(deq - (cgq - clq) * Tq * log Tq)) / (kq * Tq)) Tq = deq - cgq * Tq * log Tq + kq * Tq * log pq - Tq * deriv (fun Tq ↦ deq - cgq * Tq * log Tq + kq * Tq * log pq) Tq - ((-clq) * Tq * log Tq - Tq * deriv (fun Tq ↦ (-clq) * Tq * log Tq) Tq) := by
  have hder1 : HasDerivAt (fun Tq ↦ (-(deq - (cgq - clq) * Tq * log Tq)) / (kq * Tq)) _ Tq :=
    ((((hasDerivAt_id' _).const_mul (cgq - clq)).fun_mul ((hasDerivAt_id' _).log (by positivity))).const_sub deq).fun_neg.fun_div ((hasDerivAt_id' _).const_mul kq) (by positivity)
  have hder2 : HasDerivAt (fun Tq ↦ deq - cgq * Tq * log Tq + kq * Tq * log pq) _ Tq :=
    ((((hasDerivAt_id' _).const_mul cgq).fun_mul ((hasDerivAt_id' _).log (by positivity))).const_sub deq).fun_add (((hasDerivAt_id' _).const_mul kq).mul_const (log pq))
  have hder3 : HasDerivAt (fun Tq ↦ (-clq) * Tq * log Tq) _ Tq :=
    ((hasDerivAt_id' _).const_mul (-clq)).fun_mul ((hasDerivAt_id' _).log (by positivity))
  rw [hder1.deriv, hder2.deriv, hder3.deriv]
  field_simp
  ring

/-- The difference 1/(kq·T0q) − 1/(kq·Tq) between the reciprocal thermal energies of the ambient and the die equals the temperature rise Tq − T0q divided by kq·T0q·Tq. -/
theorem reciprocal_thermal_energy_difference (Tq T0q kq : ℝ) (hTq : 0 < Tq) (hT0q : 0 < T0q) (hkq : 0 < kq) :
    1 / (kq * T0q) - 1 / (kq * Tq) = (Tq - T0q) / (kq * T0q * Tq) := by
  field_simp

/-- With constant latent heat Lq, the saturation pressure pₛ = pinf·exp(−Lq/(kq·Tq)) satisfies d ln pₛ/dT = Lq/(kq·Tq²). -/
theorem arrhenius_saturation_pressure_satisfies_clausius_clapeyron (Tq kq Lq pinf : ℝ) (hTq : 0 < Tq) (hkq : 0 < kq) (hLq : 0 < Lq) (hpinf : 0 < pinf) :
    deriv (fun Tq ↦ log (pinf * exp ((-Lq) / (kq * Tq)))) Tq = Lq / (kq * Tq ^ 2) := by
  have hder : HasDerivAt (fun Tq ↦ log (pinf * exp ((-Lq) / (kq * Tq)))) _ Tq :=
    (((hasDerivAt_const _ (-Lq)).fun_div ((hasDerivAt_id' _).const_mul kq) (by positivity)).exp.const_mul pinf).log (by positivity)
  rw [hder.deriv]
  field_simp
  ring

/-- The derivative of ln F = (Eaq − nq·Lq)·thq·Pq/(kq·T0q·(T0q + thq·Pq)) with respect to the power Pq is thq·(Eaq − nq·Lq)/(kq·T²), where T = T0q + thq·Pq is the die temperature. -/
theorem log_acceleration_factor_derivative_in_power (T0q kq Lq Eaq nq thq Pq : ℝ) (hT0q : 0 < T0q) (hkq : 0 < kq) (hLq : 0 < Lq)
    (hEaq : 0 < Eaq) (hnq : 0 < nq) (hthq : 0 < thq) (hPq : 0 < Pq) :
    deriv (fun Pq ↦ (Eaq - nq * Lq) * thq * Pq / (kq * T0q * (T0q + thq * Pq))) Pq = thq * (Eaq - nq * Lq) / (kq * (T0q + thq * Pq) ^ 2) := by
  have hder : HasDerivAt (fun Pq ↦ (Eaq - nq * Lq) * thq * Pq / (kq * T0q * (T0q + thq * Pq))) _ Pq :=
    ((hasDerivAt_id' _).const_mul ((Eaq - nq * Lq) * thq)).fun_div ((((hasDerivAt_id' _).const_mul thq).const_add T0q).const_mul (kq * T0q)) (by positivity)
  rw [hder.deriv]
  field_simp
  ring

/-- For positive yq and nonzero denominators, the temperature rise ΔT = T0q·yq/(1 − yq) solves ΔT/(T0q + ΔT) = yq. -/
theorem temperature_rise_for_prescribed_acceleration (T0q yq : ℝ) (hT0q : 0 < T0q) (hyq : 0 < yq) (hne : T0q + T0q * yq / (1 - yq) ≠ 0)
    (hne1 : 1 - yq ≠ 0) :
    T0q * yq / (1 - yq) / (T0q + T0q * yq / (1 - yq)) = yq := by
  field_simp
  ring

/-- For the linearly falling latent heat Lq − gq·(Tq − T0q), with ln r at fixed vapour pressure written out up to an additive constant, the effective activation energy kT² d ln r/dT equals nq·gq·(Tq − Tₓ), where Tₓ = T0q + (Lq − Eaq/nq)/gq. -/
theorem effective_activation_energy_for_linear_latent_heat (Tq T0q kq Lq Eaq nq gq : ℝ) (hTq : 0 < Tq) (hT0q : 0 < T0q) (hkq : 0 < kq)
    (hLq : 0 < Lq) (hEaq : 0 < Eaq) (hnq : 0 < nq) (hgq : 0 < gq) :
    kq * Tq ^ 2 * deriv (fun Tq ↦ (-nq) * ((Lq + gq * T0q) * (1 / (kq * T0q) - 1 / (kq * Tq)) - gq / kq * log (Tq / T0q)) - Eaq / (kq * Tq)) Tq = nq * gq * (Tq - (T0q + (Lq - Eaq / nq) / gq)) := by
  have hder : HasDerivAt (fun Tq ↦ (-nq) * ((Lq + gq * T0q) * (1 / (kq * T0q) - 1 / (kq * Tq)) - gq / kq * log (Tq / T0q)) - Eaq / (kq * Tq)) _ Tq :=
    ((((((hasDerivAt_const _ 1).fun_div ((hasDerivAt_id' _).const_mul kq) (by positivity)).const_sub (1 / (kq * T0q))).const_mul (Lq + gq * T0q)).fun_sub ((((hasDerivAt_id' _).div_const T0q).log (by positivity)).const_mul (gq / kq))).const_mul (-nq)).fun_sub ((hasDerivAt_const _ Eaq).fun_div ((hasDerivAt_id' _).const_mul kq) (by positivity))
  rw [hder.deriv]
  field_simp
  ring

end SelfHeatingAndHumidityDrivenDamage
